import Mathlib

/-!
# Transformation of a shape-memory film on an elastic polymer layer

A film of austenite and martensite in fine bands in series is bonded to a polymer layer; both are linearly elastic under axial stress. Strains count from stress-free austenite, energies per film volume. Y is the film modulus, K1 the polymer modulus times the polymer-to-film thickness ratio, M1 = K1·Y/(K1 + Y), x the martensite fraction, tr and eb the strains of stress-free martensite and stress-free polymer at T₀. There the stress-free phases have equal free energy; th is temperature minus T₀, s1 the entropy of austenite minus martensite per volume. us and ut are the equilibrium strains without and with thermal expansion (coefficients af for the film, ap for the polymer), Red the free energy at us up to terms in temperature alone, wid the temperature width of the transformation, f1 the friction energy per transformed volume, thx the th at which martensite grows against it.
-/

open Real

namespace TransformationOfAShapeMemoryFilm

/-- At the strain us, the tension in the film balances the compression in the polymer, both expressed per cross-section of the film. -/
theorem film_tension_balances_polymer_compression (Y K1 tr eb x us : ℝ) (hY : 0 < Y) (hK1 : 0 < K1) (htr : 0 < tr) (heb : 0 < eb)
    (hx : 0 < x) (eus : us = (Y * tr * x + K1 * eb) / (Y + K1)) :
    Y * (us - tr * x) = K1 * (eb - us) := by
  subst eus
  field_simp
  ring

/-- At the strain us, the film stress equals the series stiffness M1 times the misfit eb − tr·x between the layers. -/
theorem film_stress_eq_series_stiffness_mul_misfit (Y K1 tr eb x M1 us : ℝ) (hY : 0 < Y) (hK1 : 0 < K1) (htr : 0 < tr) (heb : 0 < eb)
    (hx : 0 < x) (eM1 : M1 = K1 * Y / (K1 + Y))
    (eus : us = (Y * tr * x + K1 * eb) / (Y + K1)) :
    Y * (us - tr * x) = M1 * (eb - tr * x) := by
  subst eus eM1
  field_simp
  ring

/-- At the strain us, the elastic energies of film and polymer combine into that of a single spring of stiffness M1 stretched by the misfit eb − tr·x. The chemical energy s1·th·x is added unchanged. -/
theorem free_energy_at_equilibrium_strain (Y K1 tr s1 eb x th M1 us Red : ℝ) (hY : 0 < Y) (hK1 : 0 < K1) (htr : 0 < tr)
    (hs1 : 0 < s1) (heb : 0 < eb) (hx : 0 < x) (hth : 0 < th) (eM1 : M1 = K1 * Y / (K1 + Y))
    (eus : us = (Y * tr * x + K1 * eb) / (Y + K1))
    (eRed : Red = Y * (us - tr * x) ^ 2 / 2 + K1 * (eb - us) ^ 2 / 2 + s1 * th * x) :
    Red = M1 * (eb - tr * x) ^ 2 / 2 + s1 * th * x := by
  subst eRed eus eM1
  field_simp
  ring

/-- With the strain at its equilibrium value for each martensite fraction, the derivative of the free energy with respect to that fraction is s1·th minus tr times the film stress M1·(eb − tr·x). -/
theorem deriv_free_energy_wrt_martensite_fraction (Y K1 tr s1 eb x th M1 : ℝ) (hY : 0 < Y) (hK1 : 0 < K1) (htr : 0 < tr) (hs1 : 0 < s1)
    (heb : 0 < eb) (hx : 0 < x) (hth : 0 < th) (eM1 : M1 = K1 * Y / (K1 + Y)) :
    deriv (fun x ↦ Y * ((Y * tr * x + K1 * eb) / (Y + K1) - tr * x) ^ 2 / 2 + K1 * (eb - (Y * tr * x + K1 * eb) / (Y + K1)) ^ 2 / 2 + s1 * th * x) x = s1 * th - tr * M1 * (eb - tr * x) := by
  subst eM1
  have hder : HasDerivAt (fun x ↦ Y * ((Y * tr * x + K1 * eb) / (Y + K1) - tr * x) ^ 2 / 2 + K1 * (eb - (Y * tr * x + K1 * eb) / (Y + K1)) ^ 2 / 2 + s1 * th * x) _ x :=
    (((((((((hasDerivAt_id' _).const_mul (Y * tr)).add_const (K1 * eb)).div_const (Y + K1)).fun_sub ((hasDerivAt_id' _).const_mul tr)).fun_pow 2).const_mul Y).div_const 2).fun_add ((((((((hasDerivAt_id' _).const_mul (Y * tr)).add_const (K1 * eb)).div_const (Y + K1)).const_sub eb).fun_pow 2).const_mul K1).div_const 2)).fun_add ((hasDerivAt_id' _).const_mul (s1 * th))
  rw [hder.deriv]
  grind

/-- The elastic energy of a strip split into separately balanced austenite and martensite segments, minus that of the fine mixture with the same martensite fraction, is M1·tr²·x·(1 − x)/2. -/
theorem segmented_minus_fine_mixture_elastic_energy (Y K1 tr eb x M1 : ℝ) (hY : 0 < Y) (hK1 : 0 < K1) (htr : 0 < tr) (heb : 0 < eb)
    (hx : 0 < x) (eM1 : M1 = K1 * Y / (K1 + Y)) :
    (1 - x) * M1 * eb ^ 2 / 2 + x * M1 * (eb - tr) ^ 2 / 2 - M1 * (eb - tr * x) ^ 2 / 2 = M1 * tr ^ 2 * x * (1 - x) / 2 := by
  subst eM1
  ring

/-- The derivative of the series stiffness K1·Y/(K1 + Y) with respect to the bias stiffness K1 is Y²/(K1 + Y)². -/
theorem deriv_series_stiffness_wrt_bias_stiffness (Y K1 : ℝ) (hY : 0 < Y) (hK1 : 0 < K1) :
    deriv (fun K1 ↦ K1 * Y / (K1 + Y)) K1 = Y ^ 2 / (K1 + Y) ^ 2 := by
  have hder : HasDerivAt (fun K1 ↦ K1 * Y / (K1 + Y)) _ K1 :=
    ((hasDerivAt_id' _).mul_const Y).fun_div ((hasDerivAt_id' _).add_const Y) (by positivity)
  rw [hder.deriv]
  ring

/-- If the transformation width is wid = tr²·M1/s1, the bias stiffness K1 is recovered from wid, the film modulus, the transformation strain and the entropy difference. -/
theorem bias_stiffness_from_transformation_width (Y K1 tr s1 M1 wid : ℝ) (hY : 0 < Y) (hK1 : 0 < K1) (htr : 0 < tr) (hs1 : 0 < s1)
    (hne : tr ^ 2 * Y - s1 * wid ≠ 0) (eM1 : M1 = K1 * Y / (K1 + Y))
    (ewid : wid = tr ^ 2 * M1 / s1) :
    Y * s1 * wid / (tr ^ 2 * Y - s1 * wid) = K1 := by
  subst ewid eM1
  grind

/-- With thermal expansion included, the elastic energy at the strain ut is that of a single spring of stiffness M1 stretched by the misfit eb + (ap − af)·th − tr·x. The chemical energy s1·th·x is added unchanged. -/
theorem free_energy_with_thermal_mismatch (Y K1 tr s1 eb x th af ap M1 ut : ℝ) (hY : 0 < Y) (hK1 : 0 < K1) (htr : 0 < tr)
    (hs1 : 0 < s1) (heb : 0 < eb) (hx : 0 < x) (hth : 0 < th) (haf : 0 < af) (hap : 0 < ap)
    (eM1 : M1 = K1 * Y / (K1 + Y))
    (eut : ut = (Y * (tr * x + af * th) + K1 * (eb + ap * th)) / (Y + K1)) :
    Y * (ut - tr * x - af * th) ^ 2 / 2 + K1 * (eb + ap * th - ut) ^ 2 / 2 + s1 * th * x = M1 * (eb + (ap - af) * th - tr * x) ^ 2 / 2 + s1 * th * x := by
  subst eut eM1
  field_simp
  ring

/-- At the temperature T₀ + thx, the driving force for martensite, with the thermal mismatch included, equals the friction energy f1. -/
theorem driving_force_eq_friction_at_growth_temperature (Y K1 tr s1 eb x f1 af ap M1 thx : ℝ) (hY : 0 < Y) (hK1 : 0 < K1) (htr : 0 < tr)
    (hs1 : 0 < s1) (heb : 0 < eb) (hx : 0 < x) (hf1 : 0 < f1) (haf : 0 < af) (hap : 0 < ap)
    (hne : s1 - tr * M1 * (ap - af) ≠ 0) (eM1 : M1 = K1 * Y / (K1 + Y))
    (ethx : thx = (tr * M1 * (eb - tr * x) - f1) / (s1 - tr * M1 * (ap - af))) :
    tr * M1 * (eb + (ap - af) * thx - tr * x) - s1 * thx = f1 := by
  subst ethx eM1
  grind

end TransformationOfAShapeMemoryFilm
